import Mathlib

/-!
# Free-surface relief of the elastic energy of a film with laterally modulated misfit

A film of thickness d with a plane, traction-free surface lies coherently on a semi-infinite, unmodulated substrate. Both are isotropic and linearly elastic, with the same Young's modulus Ey and Poisson's ratio nu. At all depths the film carries the misfit strain a·cos(qx), with amplitude a, wave number q and lateral coordinate x.

The shear modulus is mu = Ey/(2(1 + nu)), Lamé's first parameter is lam = 2·mu·nu/(1 − 2·nu), the biaxial modulus is Yb = Ey/(1 − nu), and mr is the ratio (1 + nu)/(1 − nu). The elastic energy per unit area, substrate included, is taken as given:

Wt = (Yb·a²/2)·[d − (1 + nu)(1 − exp(−qd))²/q].

Its first term, Yb·a²·d/2, is the energy of the same layer buried in an infinite solid. The theorems take Ey, nu, q, d and a to be positive.
-/

open Real

namespace FreeSurfaceReliefOfTheElastic

/-- The Lamé parameters satisfy 3·lam + 2·mu = mr·(lam + 2·mu), where mr = (1 + nu)/(1 − nu). -/
theorem three_lam_add_two_mu_eq_ratio_mul_longitudinal_modulus (Ey nu mu lam mr : ℝ) (hEy : 0 < Ey) (hnu : 0 < nu) (hne : 1 - 2 * nu ≠ 0)
    (hne1 : 1 - nu ≠ 0) (emu : mu = Ey / (2 * (1 + nu)))
    (elam : lam = 2 * mu * nu / (1 - 2 * nu)) (emr : mr = (1 + nu) / (1 - nu)) :
    3 * lam + 2 * mu = mr * (lam + 2 * mu) := by
  subst emr elam emu
  field_simp
  ring

/-- Twice the shear modulus times the ratio mr equals the biaxial modulus Yb. -/
theorem twice_shear_modulus_mul_ratio_eq_biaxial_modulus (Ey nu Yb mr mu : ℝ) (hEy : 0 < Ey) (hnu : 0 < nu) (hne : 1 - nu ≠ 0)
    (eYb : Yb = Ey / (1 - nu)) (emr : mr = (1 + nu) / (1 - nu))
    (emu : mu = Ey / (2 * (1 + nu))) :
    2 * mu * mr = Yb := by
  subst emu emr eYb
  field_simp

/-- For the given energy Wt, the fraction of the buried-layer energy relieved by the free surface, 1 − Wt/(Yb·a²·d/2), equals (1 + nu)(1 − exp(−qd))²/(qd). -/
theorem fractional_relief_formula (q d a Ey nu Yb Wt : ℝ) (hq : 0 < q) (hd : 0 < d) (ha : 0 < a) (hEy : 0 < Ey)
    (hnu : 0 < nu) (hne : 1 - nu ≠ 0) (hne1 : Yb * a ^ 2 * d / 2 ≠ 0)
    (eYb : Yb = Ey / (1 - nu))
    (eWt : Wt = Yb * a ^ 2 / 2 * (d - (1 + nu) * (1 - exp ((-q) * d)) ^ 2 / q)) :
    1 - Wt / (Yb * a ^ 2 * d / 2) = (1 + nu) * ((1 - exp (-(q * d))) ^ 2 / (q * d)) := by
  subst eWt eYb
  field_simp
  ring

/-- At fixed wave number, misfit amplitude and elastic constants, the derivative of the given energy per unit area with respect to the film thickness d is (Yb·a²/2)·[1 − 2(1 + nu)·exp(−qd)·(1 − exp(−qd))]. -/
theorem energy_derivative_with_respect_to_thickness (q d a Ey nu Yb : ℝ) (hq : 0 < q) (hd : 0 < d) (ha : 0 < a) (hEy : 0 < Ey) (hnu : 0 < nu)
    (hne : 1 - nu ≠ 0) (eYb : Yb = Ey / (1 - nu)) :
    deriv (fun d ↦ Ey / (1 - nu) * a ^ 2 / 2 * (d - (1 + nu) * (1 - exp ((-q) * d)) ^ 2 / q)) d = Yb * a ^ 2 / 2 * (1 - 2 * (1 + nu) * exp ((-q) * d) * (1 - exp ((-q) * d))) := by
  subst eYb
  have hder : HasDerivAt (fun d ↦ Ey / (1 - nu) * a ^ 2 / 2 * (d - (1 + nu) * (1 - exp ((-q) * d)) ^ 2 / q)) _ d :=
    ((hasDerivAt_id' _).fun_sub ((((((hasDerivAt_id' _).const_mul (-q)).exp.const_sub 1).fun_pow 2).const_mul (1 + nu)).div_const q)).const_mul (Ey / (1 - nu) * a ^ 2 / 2)
  rw [hder.deriv]
  field_simp
  ring

end FreeSurfaceReliefOfTheElastic
